import Mathlib

/-!
# Backward tunnelling in an open exclusion chain at α = 1/2, β = 1

A chain of n Coulomb-blockaded islands, each holding 0 or 1 extra electron, is modelled as an open exclusion process with forward hopping rate 1, entry rate α = 1/2 and exit rate β = 1. The theorems treat n as real. J0n is the current without backward hops.

Backward hops have backward-to-forward rate ratios q (interior), r (entry) and s (exit), kept to first order. The matrix product solution gives the current J = (1 − q)Y(n−1)/Y(n), where Y(n) is (1 − q)ⁿ times the sum of stationary weights. Gn is the coefficient of (s − q) in Y(n) divided by its one-way value. Bn is the coefficient of −s in J/J0n. The closed forms of J0n, Gn and Bn are premises.

A hop releasing energy Δ at temperature T has the golden-rule rate (k_B T/e²R)·x/(1 − exp(−x)), with x = Δ/(k_B T), junction resistance R and elementary charge e.
-/

open Real

namespace BackwardTunnellingInAnOpenExclusion

/-- For n > 0, the one-way current J0n = (n + 1)/[2(2n + 1)] equals (1/4)[1 + 1/(2n + 1)]. -/
theorem one_way_current_eq_quarter_plus_finite_size_term (n J0n : ℝ) (hn : 0 < n) (eJ0n : J0n = (n + 1) / (2 * (2 * n + 1))) :
    J0n = (1 + 1 / (2 * n + 1)) / 4 := by
  subst eJ0n
  field_simp
  ring

/-- For n > 0, the coefficient Gn = 5 + 2/(n + 2) − 12/(n + 3) minus the same expression at length n − 1 equals the exit coefficient Bn = (10n + 6)/[(n + 1)(n + 2)(n + 3)]. -/
theorem exit_coefficient_eq_difference_of_weight_sum_coefficients (n Bn Gn : ℝ) (hn : 0 < n) (eBn : Bn = (10 * n + 6) / ((n + 1) * (n + 2) * (n + 3)))
    (eGn : Gn = 5 + 2 / (n + 2) - 12 / (n + 3)) :
    Gn - (5 + 2 / (n + 1) - 12 / (n + 2)) = Bn := by
  subst eGn eBn
  field_simp
  ring

/-- For x > 0, the golden-rule rate factor of the backward hop, −x/(1 − exp(x)), divided by that of the forward hop, x/(1 − exp(−x)), equals the Boltzmann factor exp(−x). -/
theorem backward_to_forward_rate_ratio_eq_boltzmann_factor (x : ℝ) (hx : 0 < x) (hne : x / (1 - exp (-x)) ≠ 0) (hne1 : 1 - exp x ≠ 0)
    (hne2 : 1 - exp (-x) ≠ 0) :
    (-x) / (1 - exp x) / (x / (1 - exp (-x))) = exp (-x) := by
  simp only [Real.exp_add, Real.exp_sub, Real.exp_neg]
  field_simp
  ring

end BackwardTunnellingInAnOpenExclusion
